import Mathlib

/-!
# Donor–acceptor pair decay with donor depletion

Donors of density n0 and acceptors of density k·n0 sit at independent random positions, all neutral at time t = 0. Bound carriers neither hop nor escape; a pair at distance R recombines at rate w = W₀exp(−2R/a), ionising both centres. Each member of a neutral pair is assumed lost to third centres at the mean rate of its kind.

With x = n0·V(t) and V(t) = ∫[1−exp(−wt)]d³R, the fraction of acceptors still neutral is Qk = (1−k)/(exp((1−k)x)−k), or 1/(1+x) at exact compensation (k = 1). Neglecting donor depletion gives the Thomas–Hopfield–Augustyniak law exp(−x).

The theorems in t replace the model's V(t) by the stand-in √t. There Qt is the neutral acceptor fraction at x = n0√t, nAt = k·n0·Qt is the neutral acceptor density, and nDt = n0−k·n0(1−Qt) is the neutral donor density given by charge balance.
-/

open Real

namespace DonorAcceptorPairDecayWithDonor

/-- For the stand-in V(t) = √t and a fixed recombination rate w, the neutral pair density nAt·nDt·exp(−wt) has time derivative −[w + (nAt + nDt)/(2√t)] times itself. -/
theorem pair_density_rate_equation_for_sqrt_volume (t w n0 k Qt nAt nDt : ℝ) (ht : 0 < t) (hw : 0 < w) (hn0 : 0 < n0) (hk : 0 < k)
    (hne : exp ((1 - k) * (n0 * √t)) - k ≠ 0)
    (eQt : Qt = (1 - k) / (exp ((1 - k) * (n0 * √t)) - k)) (enAt : nAt = k * n0 * Qt)
    (enDt : nDt = n0 - k * n0 * (1 - Qt)) :
    deriv (fun t ↦ k * n0 * ((1 - k) / (exp ((1 - k) * (n0 * √t)) - k)) * (n0 - k * n0 * (1 - (1 - k) / (exp ((1 - k) * (n0 * √t)) - k))) * exp ((-w) * t)) t = (-(w + (nAt + nDt) / (2 * √t))) * nAt * nDt * exp ((-w) * t) := by
  subst enDt enAt eQt
  have hder : HasDerivAt (fun t ↦ k * n0 * ((1 - k) / (exp ((1 - k) * (n0 * √t)) - k)) * (n0 - k * n0 * (1 - (1 - k) / (exp ((1 - k) * (n0 * √t)) - k))) * exp ((-w) * t)) _ t :=
    ((((hasDerivAt_const _ (1 - k)).fun_div (((((hasDerivAt_id' _).sqrt (by positivity)).const_mul n0).const_mul (1 - k)).exp.sub_const k) hne).const_mul (k * n0)).fun_mul (((((hasDerivAt_const _ (1 - k)).fun_div (((((hasDerivAt_id' _).sqrt (by positivity)).const_mul n0).const_mul (1 - k)).exp.sub_const k) hne).const_sub 1).const_mul (k * n0)).const_sub n0)).fun_mul ((hasDerivAt_id' _).const_mul (-w)).exp
  rw [hder.deriv]
  grind

/-- For the stand-in V(t) = √t, the neutral acceptor density nAt has time derivative −nAt·nDt/(2√t). -/
theorem acceptor_density_rate_equation_for_sqrt_volume (t n0 k Qt nAt nDt : ℝ) (ht : 0 < t) (hn0 : 0 < n0) (hk : 0 < k)
    (hne : exp ((1 - k) * (n0 * √t)) - k ≠ 0)
    (eQt : Qt = (1 - k) / (exp ((1 - k) * (n0 * √t)) - k)) (enAt : nAt = k * n0 * Qt)
    (enDt : nDt = n0 - k * n0 * (1 - Qt)) :
    deriv (fun t ↦ k * n0 * ((1 - k) / (exp ((1 - k) * (n0 * √t)) - k))) t = (-nAt) * nDt / (2 * √t) := by
  subst enDt enAt eQt
  have hder : HasDerivAt (fun t ↦ k * n0 * ((1 - k) / (exp ((1 - k) * (n0 * √t)) - k))) _ t :=
    ((hasDerivAt_const _ (1 - k)).fun_div (((((hasDerivAt_id' _).sqrt (by positivity)).const_mul n0).const_mul (1 - k)).exp.sub_const k) hne).const_mul (k * n0)
  rw [hder.deriv]
  grind

/-- Where its denominator is nonzero, the neutral acceptor fraction Qk = (1 − k)/(exp((1 − k)x) − k) satisfies dQk/dx = −Qk(1 − k + k·Qk). -/
theorem neutral_fraction_satisfies_depletion_equation (x k Qk : ℝ) (hx : 0 < x) (hk : 0 < k) (hne : exp ((1 - k) * x) - k ≠ 0)
    (eQk : Qk = (1 - k) / (exp ((1 - k) * x) - k)) :
    deriv (fun x ↦ (1 - k) / (exp ((1 - k) * x) - k)) x = (-Qk) * (1 - k + k * Qk) := by
  subst eQk
  have hder : HasDerivAt (fun x ↦ (1 - k) / (exp ((1 - k) * x) - k)) _ x :=
    (hasDerivAt_const _ (1 - k)).fun_div (((hasDerivAt_id' _).const_mul (1 - k)).exp.sub_const k) hne
  rw [hder.deriv]
  field_simp
  ring

/-- Where the neutral acceptor fraction Qk is defined and nonzero, its reciprocal satisfies the linear equation d(1/Qk)/dx = (1 − k)/Qk + k. -/
theorem reciprocal_neutral_fraction_satisfies_linear_equation (x k Qk : ℝ) (hx : 0 < x) (hk : 0 < k) (hne : exp ((1 - k) * x) - k ≠ 0)
    (hne1 : (1 - k) / (exp ((1 - k) * x) - k) ≠ 0) (hne2 : Qk ≠ 0)
    (eQk : Qk = (1 - k) / (exp ((1 - k) * x) - k)) :
    deriv (fun x ↦ 1 / ((1 - k) / (exp ((1 - k) * x) - k))) x = (1 - k) / Qk + k := by
  subst eQk
  have hder : HasDerivAt (fun x ↦ 1 / ((1 - k) / (exp ((1 - k) * x) - k))) _ x :=
    (hasDerivAt_const _ 1).fun_div ((hasDerivAt_const _ (1 - k)).fun_div (((hasDerivAt_id' _).const_mul (1 - k)).exp.sub_const k) hne) hne1
  rw [hder.deriv]
  grind

/-- At k = 0 the formula for the neutral acceptor fraction reduces to the Thomas–Hopfield–Augustyniak law exp(−x). -/
theorem neutral_fraction_at_zero_compensation_eq_exp_neg (x : ℝ) (hx : 0 < x) (hne : exp ((1 - 0) * x) - 0 ≠ 0) :
    (1 - 0) / (exp ((1 - 0) * x) - 0) = exp (-x) := by
  simp only [Real.exp_add, Real.exp_sub, Real.exp_neg]
  field_simp
  ring

/-- The x-derivative of exp(−x), the neutral fraction without donor depletion, divided by the x-derivative of 1/(1 + x), the neutral fraction at exact compensation, equals (1 + x)²·exp(−x). -/
theorem undepleted_to_compensated_decay_slope_ratio (x : ℝ) (hx : 0 < x) (hne : deriv (fun x ↦ 1 / (1 + x)) x ≠ 0) :
    deriv (fun x ↦ exp (-x)) x / deriv (fun x ↦ 1 / (1 + x)) x = (1 + x) ^ 2 * exp (-x) := by
  have hder1 : HasDerivAt (fun x ↦ exp (-x)) _ x :=
    (hasDerivAt_id' _).fun_neg.exp
  have hder2 : HasDerivAt (fun x ↦ 1 / (1 + x)) _ x :=
    (hasDerivAt_const _ 1).fun_div ((hasDerivAt_id' _).const_add 1) (by positivity)
  rw [hder1.deriv, hder2.deriv]
  field_simp
  ring

/-- The ratio (1 + x)²·exp(−x) of the decay slopes without donor depletion and at exact compensation has x-derivative (1 + x)(1 − x)·exp(−x). -/
theorem derivative_of_decay_slope_ratio (x : ℝ) (hx : 0 < x) :
    deriv (fun x ↦ (1 + x) ^ 2 * exp (-x)) x = (1 + x) * (1 - x) * exp (-x) := by
  have hder : HasDerivAt (fun x ↦ (1 + x) ^ 2 * exp (-x)) _ x :=
    (((hasDerivAt_id' _).const_add 1).fun_pow 2).fun_mul (hasDerivAt_id' _).fun_neg.exp
  rw [hder.deriv]
  ring

end DonorAcceptorPairDecayWithDonor
